import Mathlib

/-!
# Silicon etching under a growing fluorocarbon film: flux attenuation, selectivity and film saturation

A contact hole is etched through SiO₂ in a CF₄/H₂ plasma. From time t = 0, when the oxide clears, the initially bare silicon is etched while a fluorocarbon film of thickness h grows at constant net rate g. The silicon etch rate is R₀·exp(−h/l), with bare-silicon rate R₀ and attenuation length l. This follows if it is proportional to a flux that enters the film with value r and decays as exp(−y/l) with depth y below the film's outer surface.

Oxide etches at a constant rate. The time-averaged selectivity S is the etched oxide depth divided by the silicon recess for equal times. With reduced time x = g·t/l and bare-silicon selectivity S₀, S/S₀ = x/(1−exp(−x)).

In a variant the film saturates: dh/dt = g·(1−h/hs), where g is the initial growth rate and hs the saturation thickness.
-/

open Real

namespace SiliconEtchingUnderAGrowingFluorocarbon

/-- The flux Φ(y) = r·exp(−y/l) at depth y in the film satisfies dΦ/dy = −Φ/l. -/
theorem exponential_flux_satisfies_attenuation_law (y r l : ℝ) (hy : 0 < y) (hr : 0 < r) (hl : 0 < l) :
    deriv (fun y ↦ r * exp ((-y) / l)) y = (-r) * exp ((-y) / l) / l := by
  have hder : HasDerivAt (fun y ↦ r * exp ((-y) / l)) _ y :=
    ((hasDerivAt_id' _).fun_neg.div_const l).exp.const_mul r
  rw [hder.deriv]
  ring

/-- For x > 0, the relative selectivity S/S₀ = x/(1 − exp(−x)) has the derivative (1 − (1 + x)·exp(−x))/(1 − exp(−x))² with respect to the reduced time x. -/
theorem derivative_of_relative_selectivity (x : ℝ) (hx : 0 < x) (hne : 1 - exp (-x) ≠ 0) (hne1 : (1 - exp (-x)) ^ 2 ≠ 0) :
    deriv (fun x ↦ x / (1 - exp (-x))) x = (1 - (1 + x) * exp (-x)) / (1 - exp (-x)) ^ 2 := by
  have hder : HasDerivAt (fun x ↦ x / (1 - exp (-x))) _ x :=
    (hasDerivAt_id' _).fun_div ((hasDerivAt_id' _).fun_neg.exp.const_sub 1) hne
  rw [hder.deriv]
  ring

/-- For x > 0, the relative selectivity S/S₀ = x/(1 − exp(−x)) minus the reduced time x equals x/(exp(x) − 1). -/
theorem relative_selectivity_minus_reduced_time (x : ℝ) (hx : 0 < x) (hne : 1 - exp (-x) ≠ 0) (hne1 : exp x - 1 ≠ 0) :
    x / (1 - exp (-x)) - x = x / (exp x - 1) := by
  simp only [Real.exp_add, Real.exp_sub, Real.exp_neg]
  field_simp
  ring

/-- For t > 0, the film thickness h(t) = hs·(1 − exp(−g·t/hs)) satisfies the saturating growth law dh/dt = g·(1 − h/hs). -/
theorem saturating_thickness_satisfies_growth_law (t g hs : ℝ) (ht : 0 < t) (hg : 0 < g) (hhs : 0 < hs) :
    deriv (fun t ↦ hs * (1 - exp ((-g) * t / hs))) t = g * (1 - hs * (1 - exp ((-g) * t / hs)) / hs) := by
  have hder : HasDerivAt (fun t ↦ hs * (1 - exp ((-g) * t / hs))) _ t :=
    ((((hasDerivAt_id' _).const_mul (-g)).div_const hs).exp.const_sub 1).const_mul hs
  rw [hder.deriv]
  field_simp
  ring

end SiliconEtchingUnderAGrowingFluorocarbon
